import Mathlib

/-!
# Silanol density of ideal cristobalite faces under strain

SiO₂ is modelled as β-cristobalite: Si atoms occupy a diamond lattice of unstrained cubic parameter a, with 8/a³ Si per volume. Each Si–O–Si linkage cut at a face leaves one OH: one per surface Si on (111) (isolated), two on (100) (geminal). The (111) repeat distance a/√3 contains two Si layers; (100) layers are a/4 apart. An equal biaxial strain scales in-plane lengths by 1 + strain at fixed OH count, dividing the density by (1 + strain)².

The symbol y has two meanings. In the strain theorem, y is the tensile strain. In the mixed-grain theorem, y is the area fraction of (111) grains and 1 − y that of (100) grains. With equal strain on all grains and grain boundaries neglected, the geminal share of all OH is √3(1 − y)/(1 + (√3 − 1)(1 − y)).
-/

open Real

namespace SilanolDensityOfIdealCristobaliteFaces

/-- The bulk Si density 8/a³ times the (111) repeat distance a/√3, divided between two layers, equals 4/(√3 a²). With one OH per surface Si, this is the OH density of the unstrained (111) face. -/
theorem oh_density_111_from_bulk (a : ℝ) (ha : 0 < a) :
    8 / a ^ 3 * (a / √3) / 2 = 4 / (√3 * a ^ 2) := by
  field_simp
  ring

/-- Two OH per surface Si, times the bulk Si density 8/a³, times the (100) layer spacing a/4, equals 4/a², the OH density of the unstrained (100) face. -/
theorem oh_density_100_from_bulk (a : ℝ) (ha : 0 < a) :
    2 * (8 / a ^ 3) * (a / 4) = 4 / a ^ 2 := by
  field_simp
  ring

/-- For a tensile strain y > 0, the ratio 1/(1 + y)² of strained to unstrained OH density exceeds its linear estimate 1 − 2y by exactly y²(3 + 2y)/(1 + y)². -/
theorem density_ratio_remainder_beyond_linear_strain (y : ℝ) (hy : 0 < y) :
    1 / (1 + y) ^ 2 - (1 - 2 * y) = y ^ 2 * (3 + 2 * y) / (1 + y) ^ 2 := by
  field_simp
  ring

/-- For a (111) area fraction y > 0 and nonzero denominators, the share of isolated OH, one minus the geminal share, equals y/(√3 − (√3 − 1)y). -/
theorem isolated_oh_share_of_mixed_grains (y : ℝ) (hy : 0 < y) (hne : 1 + (√3 - 1) * (1 - y) ≠ 0) (hne1 : √3 - (√3 - 1) * y ≠ 0) :
    1 - √3 * (1 - y) / (1 + (√3 - 1) * (1 - y)) = y / (√3 - (√3 - 1) * y) := by
  grind

end SilanolDensityOfIdealCristobaliteFaces
